import Mathlib

/-!
# Creep rate in the Alexander–Haasen model with linear glide

In the Alexander–Haasen model a crystal creeps at constant temperature and resolved shear stress τ, with uniform dislocation density ρ. The premises are Orowan's shear rate ρbv (b is the Burgers vector length), the effective stress τₑ = τ − A√ρ, a glide velocity v proportional to τₑ, and multiplication dρ/dt = Kτₑρv, with positive constants A and K.

The variable x = A√ρ/τ is the ratio of back stress to applied stress, and y = x/(1 − x) is the ratio of back stress to effective stress; physically 0 < x < 1 and y > 0. Let v₀ be the velocity without back stress, s = Kτv₀t/2 the reduced time and Γ = (τ/A)²bv₀ the rate scale. The premises give dx/ds = x(1 − x)² and the reduced shear rate (shear rate divided by Γ) x²(1 − x). The theorems are algebra and calculus steps starting from these two expressions.
-/

open Real

namespace CreepRateInTheAlexanderHaasen

/-- For x > 0 and x ≠ 1, the derivative of the stress ratio y = x/(1 − x) with respect to x, multiplied by the model's expression x(1 − x)² for dx/ds, equals x. -/
theorem stress_ratio_growth_rate_eq_back_stress_fraction (x : ℝ) (hx : 0 < x) (hne : 1 - x ≠ 0) :
    deriv (fun x ↦ x / (1 - x)) x * x * (1 - x) ^ 2 = x := by
  have hder : HasDerivAt (fun x ↦ x / (1 - x)) _ x :=
    (hasDerivAt_id' _).fun_div ((hasDerivAt_id' _).const_sub 1) hne
  rw [hder.deriv]
  field_simp
  ring

/-- For x > 0 and x ≠ 1, the back stress fraction x equals y/(1 + y), where y = x/(1 − x) and 1 + y ≠ 0. -/
theorem back_stress_fraction_in_terms_of_stress_ratio (x : ℝ) (hx : 0 < x) (hne : 1 + x / (1 - x) ≠ 0) (hne1 : 1 - x ≠ 0) :
    x / (1 - x) / (1 + x / (1 - x)) = x := by
  field_simp
  ring

/-- For y > 0, the derivative of ln y + y with respect to y, multiplied by the model's expression y/(1 + y) for dy/ds, equals 1. -/
theorem deriv_log_add_self_mul_growth_rate_eq_one (y : ℝ) (hy : 0 < y) :
    deriv (fun y ↦ log y + y) y * y / (1 + y) = 1 := by
  have hder : HasDerivAt (fun y ↦ log y + y) _ y :=
    ((hasDerivAt_id' _).log (by positivity)).fun_add (hasDerivAt_id' _)
  rw [hder.deriv]
  field_simp

/-- For y > 0, the reduced shear rate x²(1 − x) at x = y/(1 + y) equals y²/(1 + y)³. -/
theorem reduced_shear_rate_in_terms_of_stress_ratio (y : ℝ) (hy : 0 < y) :
    (y / (1 + y)) ^ 2 * (1 - y / (1 + y)) = y ^ 2 / (1 + y) ^ 3 := by
  field_simp
  ring

/-- For y > 0, the derivative of the reduced shear rate y²/(1 + y)³ with respect to the stress ratio y is y(2 − y)/(1 + y)⁴. -/
theorem deriv_reduced_shear_rate_wrt_stress_ratio (y : ℝ) (hy : 0 < y) :
    deriv (fun y ↦ y ^ 2 / (1 + y) ^ 3) y = y * (2 - y) / (1 + y) ^ 4 := by
  have hder : HasDerivAt (fun y ↦ y ^ 2 / (1 + y) ^ 3) _ y :=
    ((hasDerivAt_id' _).fun_pow 2).fun_div (((hasDerivAt_id' _).const_add 1).fun_pow 3) (by positivity)
  rw [hder.deriv]
  field_simp
  ring

end CreepRateInTheAlexanderHaasen
